import Mathlib

/-!
# Interface and core-stretching identities for a strongly segregated diblock copolymer melt

In a strongly segregated, incompressible melt of Gaussian AB diblocks, the free energy is interfacial energy plus chain stretching energy.

The interfacial tension times the segment volume, in units of kT, is the minimum of ∫[ch·phi(1 − phi) + (sA²/phi + sB²/(1 − phi))·(dphi/dz)²/24] dz. Here phi is the local A fraction, z the coordinate across the interface, ch the Flory–Huggins parameter, and sA, sB are the statistical segment lengths of A and B.

The A blocks, of overall volume fraction f, form the domain cores. At fixed interfacial area per chain, the core stretching energy is proportional to I²C, with area factor I = 1 for lamellae and I = 2√f for cylinders. The core stretching coefficient C in a parabolic brush potential is taken as given: C1 = f/3 for lamellae and C2 = 1/6 for cylinders.
-/

open Real

namespace InterfaceAndCoreStretchingIdentitiesFor

/-- Four times the product of the mixing term ch·phi(1 − phi) and the square-gradient coefficient (sA²/phi + sB²/(1 − phi))/24 equals (ch/6)(sA²(1 − phi) + sB²·phi), for positive phi, sA, sB and ch with phi ≠ 1. -/
theorem four_times_mixing_term_times_gradient_coefficient (phi sA sB ch : ℝ) (hphi : 0 < phi) (hsA : 0 < sA) (hsB : 0 < sB) (hch : 0 < ch)
    (hne : 1 - phi ≠ 0) :
    4 * ch * phi * (1 - phi) * (sA ^ 2 / phi + sB ^ 2 / (1 - phi)) / 24 = ch / 6 * (sA ^ 2 * (1 - phi) + sB ^ 2 * phi) := by
  field_simp
  ring

/-- With C1 = f/3 and C2 = 1/6, the ratio 4f·C2/C1 of core stretching in cylinders to that in lamellae, at equal area per chain, is 2 for any f > 0. -/
theorem cylinder_to_lamella_core_stretching_ratio_eq_two (f C1 C2 : ℝ) (hf : 0 < f) (eC1 : C1 = f / 3) (eC2 : C2 = 1 / 6) :
    4 * f * C2 / C1 = 2 := by
  subst eC2 eC1
  field_simp
  ring

end InterfaceAndCoreStretchingIdentitiesFor
